import Mathlib

/-!
# Suppressor coverage on a rotating copper disk with leakage growth

A suppressor diffuses to a rotating copper disk and adsorbs on its open surface. It is broken down in proportion to its coverage and to the mean growth velocity of the copper. At distance z from the disk, the flow velocity along z is −b·z², and d is the suppressor's diffusion coefficient. The open fraction of the disk is u, g is the adsorption velocity divided by the transport velocity through the diffusion layer, and el is the growth velocity of covered copper divided by that of bare copper, with 0 < el < 1. In a steady state, the scaled bulk concentration of suppressor is c(u) = (1 − u)·(1 + g·u)·(el + (1 − el)·u)/u. Further, x = g^(−1/3) and a = (el/(1 − el))^(1/3). If x·a < 1, the slope dc/du at the open fraction u = x·a, divided by g·(1 − el), is 1 − x³ − a³ − 3·x·a.
-/

open Real

namespace SuppressorCoverageOnARotatingCopper

/-- A concentration gradient of the form exp(−b·z³/(3·d)) satisfies the steady balance between diffusion and the flow towards the disk. -/
theorem concentration_gradient_satisfies_convection_diffusion (z b d : ℝ) (hz : 0 < z) (hb : 0 < b) (hd : 0 < d) :
    d * deriv (fun z ↦ exp ((-b) * z ^ 3 / (3 * d))) z = (-b) * z ^ 2 * exp ((-b) * z ^ 3 / (3 * d)) := by
  have hder : HasDerivAt (fun z ↦ exp ((-b) * z ^ 3 / (3 * d))) _ z :=
    ((((hasDerivAt_id' _).fun_pow 3).const_mul (-b)).div_const (3 * d)).exp
  rw [hder.deriv]
  field_simp
  ring

/-- The slope of the steady-state concentration curve c(u) with respect to the open fraction u is (1 − el)·(g·(1 − r − 2·u) − 1 − r/u²), where r = el/(1 − el). -/
theorem deriv_steady_state_concentration_wrt_open_fraction (u g el : ℝ) (hu : 0 < u) (hg : 0 < g) (hel : 0 < el) (hne : 1 - el ≠ 0) :
    deriv (fun u ↦ (1 - u) * (1 + g * u) * (el + (1 - el) * u) / u) u = (1 - el) * (g * (1 - el / (1 - el) - 2 * u) - 1 - el / (1 - el) / u ^ 2) := by
  have hder : HasDerivAt (fun u ↦ (1 - u) * (1 + g * u) * (el + (1 - el) * u) / u) _ u :=
    ((((hasDerivAt_id' _).const_sub 1).fun_mul (((hasDerivAt_id' _).const_mul g).const_add 1)).fun_mul (((hasDerivAt_id' _).const_mul (1 - el)).const_add el)).fun_div (hasDerivAt_id' _) (by positivity)
  rw [hder.deriv]
  field_simp
  ring

/-- The scaled slope 1 − x³ − a³ − 3·x·a is the product of 1 − x − a and 1 + x² + a² + x + a − x·a. -/
theorem scaled_slope_factorization (x a : ℝ) (hx : 0 < x) (ha : 0 < a) :
    1 - x ^ 3 - a ^ 3 - 3 * x * a = (1 - x - a) * (1 + x ^ 2 + a ^ 2 + x + a - x * a) := by
  ring

/-- Twice the factor 1 + x² + a² + x + a − x·a equals the sum of the squares of x − a, 1 + x and 1 + a. -/
theorem twice_second_factor_eq_sum_of_squares (x a : ℝ) (hx : 0 < x) (ha : 0 < a) :
    2 * (1 + x ^ 2 + a ^ 2 + x + a - x * a) = (x - a) ^ 2 + (1 + x) ^ 2 + (1 + a) ^ 2 := by
  ring

end SuppressorCoverageOnARotatingCopper
